import Mathlib

/-!
# Kondo exchange and potential scattering from the Anderson model

An Anderson impurity orbital with level ε_d (measured from the Fermi level) and repulsion u couples to the local band orbital with hopping energy v > 0. The impurity holds one electron: moving it to the Fermi level costs a = −ε_d > 0, and adding a second from there costs b = ε_d+u > 0.

For weak hopping, a second-order Schrieffer–Wolff transformation gives exchange 2(α+β) and potential scattering (α−β)/2 between band energies ε and ε′, where α = v²[1/(a+ε)+1/(a+ε′)]/2 and β = v²[1/(b−ε)+1/(b−ε′)]/2.

For a narrow band, the Kondo interaction is Jab S·s + Wab n_c, with Jab = 2v²(1/a+1/b) and Wab = v²(1/a−1/b)/2. Here S is the impurity spin, and s and n_c are the local band orbital's spin and occupation. The theorems are algebraic identities for these coefficients.
-/

open Real

namespace KondoExchangeAndPotentialScatteringFrom

/-- With both band energies at the Fermi level, ε = ε′ = 0, the exchange 2(α+β) equals the Kondo coupling Jab = 2v²(1/a+1/b). -/
theorem exchange_at_fermi_level (a b v Jab : ℝ) (ha : 0 < a) (hb : 0 < b) (hv : 0 < v) (hne : a + 0 ≠ 0)
    (hne1 : b - 0 ≠ 0) (eJab : Jab = 2 * v ^ 2 * (1 / a + 1 / b)) :
    2 * (v ^ 2 * (1 / (a + 0) + 1 / (a + 0)) / 2 + v ^ 2 * (1 / (b - 0) + 1 / (b - 0)) / 2) = Jab := by
  subst eJab
  ring

/-- With both band energies at the Fermi level, ε = ε′ = 0, the potential scattering (α−β)/2 equals Wab = v²(1/a−1/b)/2. -/
theorem potential_scattering_at_fermi_level (a b v Wab : ℝ) (ha : 0 < a) (hb : 0 < b) (hv : 0 < v) (hne : a + 0 ≠ 0)
    (hne1 : b - 0 ≠ 0) (eWab : Wab = v ^ 2 * (1 / a - 1 / b) / 2) :
    (v ^ 2 * (1 / (a + 0) + 1 / (a + 0)) / 2 - v ^ 2 * (1 / (b - 0) + 1 / (b - 0)) / 2) / 2 = Wab := by
  subst eWab
  ring

/-- The potential scattering Wab equals the asymmetry (b−a)/(a+b) times one quarter of the exchange Jab. -/
theorem potential_scattering_eq_asymmetry_mul_quarter_exchange (a b v Jab Wab : ℝ) (ha : 0 < a) (hb : 0 < b) (hv : 0 < v)
    (eJab : Jab = 2 * v ^ 2 * (1 / a + 1 / b)) (eWab : Wab = v ^ 2 * (1 / a - 1 / b) / 2) :
    Wab = (b - a) / (a + b) * Jab / 4 := by
  subst eWab eJab
  field_simp
  ring

/-- At the symmetric point a = b = u/2, the exchange 2v²(1/a+1/b) equals 8v²/u. -/
theorem exchange_at_symmetric_point (v u : ℝ) (hv : 0 < v) (hu : 0 < u) :
    2 * v ^ 2 * (1 / (u / 2) + 1 / (u / 2)) = 8 * v ^ 2 / u := by
  ring

/-- At the symmetric point a = b = u/2, the potential scattering v²(1/a−1/b)/2 vanishes. The identity is written with 1 added to both sides. -/
theorem potential_scattering_vanishes_at_symmetric_point (v u : ℝ) (hv : 0 < v) (hu : 0 < u) :
    1 + v ^ 2 * (1 / (u / 2) - 1 / (u / 2)) / 2 = 1 := by
  ring

/-- For a band of one orbital at the Fermi level, the Kondo energy of the doublet with n_c = 2, measured from ε_d, is the constant second-order shift −v²/a plus 2·Wab. This sum equals −v²/b. -/
theorem three_electron_doublet_energy (a b v Wab : ℝ) (ha : 0 < a) (hb : 0 < b) (hv : 0 < v)
    (eWab : Wab = v ^ 2 * (1 / a - 1 / b) / 2) :
    (-v ^ 2) / a + 2 * Wab = (-v ^ 2) / b := by
  subst eWab
  ring

/-- The Kondo interaction energy Wab + Jab/4 of the triplet, which has n_c = 1 and S·s = 1/4, equals v²/a. -/
theorem triplet_interaction_energy (a b v Jab Wab : ℝ) (ha : 0 < a) (hb : 0 < b) (hv : 0 < v)
    (eJab : Jab = 2 * v ^ 2 * (1 / a + 1 / b)) (eWab : Wab = v ^ 2 * (1 / a - 1 / b) / 2) :
    Wab + Jab / 4 = v ^ 2 / a := by
  subst eWab eJab
  ring

end KondoExchangeAndPotentialScatteringFrom
